import Mathlib

/-!
# Kramers' thick-target X-ray continuum in wavelength form

Electrons accelerated through a tube voltage V slow to rest in a thick anode of atomic number Z and radiate a continuum. The premise is Kramers' law: the energy radiated per electron and per unit photon energy E, before absorption in the anode, is I(E) = CZ(eV − E) for 0 < E ≤ eV, where e is the elementary charge and C a constant. With E = hc/λ (h is Planck's constant, c the speed of light), the energy per unit wavelength is I(λ) = I(E)·(−dE/dλ).

In the theorems, lam is the wavelength λ, l0 is the Duane–Hunt short-wavelength limit λ₀ = hc/(eV), and q is the product hc; all are positive. Thus q/lam is E and q/l0 is eV. Derivatives are taken with respect to lam. The factor CZ is omitted. The spectral shape (λ/λ₀ − 1)/λ³ is I(λ) divided by CZ(hc)², for λ ≥ λ₀.
-/

open Real

namespace KramersThickTargetXRayContinuum

/-- Multiplying eV − E = hc/λ₀ − hc/λ by −dE/dλ, with E = hc/λ, gives (hc)²(λ/λ₀ − 1)/λ³. -/
theorem kramers_spectrum_energy_to_wavelength (lam l0 q : ℝ) (hlam : 0 < lam) (hl0 : 0 < l0) (hq : 0 < q) :
    (-(q / l0 - q / lam)) * deriv (fun lam ↦ q / lam) lam = q ^ 2 * (lam / l0 - 1) / lam ^ 3 := by
  have hder : HasDerivAt (fun lam ↦ q / lam) _ lam :=
    (hasDerivAt_const _ q).fun_div (hasDerivAt_id' _) (by positivity)
  rw [hder.deriv]
  field_simp
  ring

/-- The derivative of the spectral shape (λ/λ₀ − 1)/λ³ with respect to the wavelength λ is (3 − 2λ/λ₀)/λ⁴. -/
theorem spectral_shape_derivative (lam l0 : ℝ) (hlam : 0 < lam) (hl0 : 0 < l0) :
    deriv (fun lam ↦ (lam / l0 - 1) / lam ^ 3) lam = (3 - 2 * lam / l0) / lam ^ 4 := by
  have hder : HasDerivAt (fun lam ↦ (lam / l0 - 1) / lam ^ 3) _ lam :=
    (((hasDerivAt_id' _).div_const l0).sub_const 1).fun_div ((hasDerivAt_id' _).fun_pow 3) (by positivity)
  rw [hder.deriv]
  field_simp
  ring

/-- At the wavelength λ = 3λ₀/2, the spectral shape (λ/λ₀ − 1)/λ³ has the value 4/(27λ₀³). -/
theorem spectral_shape_at_three_halves_limit_wavelength (l0 : ℝ) (hl0 : 0 < l0) :
    (3 * l0 / 2 / l0 - 1) / (3 * l0 / 2) ^ 3 = 4 / (27 * l0 ^ 3) := by
  field_simp
  ring

end KramersThickTargetXRayContinuum
